import Mathlib

/-!
# Thomas-Fermi screening of an electron outside a metal surface or film

An electron is held above jellium filling z′<0, or above a film of thickness y filling −y<z′<0 (Hartree atomic units). The interaction is λ/|r−r′|, with λ>0. Two premises are assumed: the exchange-correlation hole is the static linear response to a point charge, and it equals −gU inside a sharp boundary. Here U is the change in an electron's potential energy, g=k_F/π² the density of states, k_F the Fermi wave number, and k²=4πg.

The variable t is the Fermi energy in the first theorem and the coordinate z′ elsewhere. q is the wave number along the surface, and kap=√λ·k. Qs and G stand for the decay constant √(q²+λk²) inside the metal; G enters as any positive number. Rs and Rg are the thick metal's reflection coefficient for U, Rdg is the film's, and Eg=exp(−2Gy) is the round-trip attenuation.
-/

open Real

namespace ThomasFermiScreeningOfAnElectron

/-- The derivative of the electron density k_F³/(3π²) with respect to the Fermi energy t, where k_F = √(2t), is k_F/π². -/
theorem density_of_states_eq_fermi_wave_number_div_pi_sq (t : ℝ) (ht : 0 < t) :
    deriv (fun t ↦ (√(2 * t)) ^ 3 / (3 * π ^ 2)) t = √(2 * t) / π ^ 2 := by
  have hder : HasDerivAt (fun t ↦ (√(2 * t)) ^ 3 / (3 * π ^ 2)) _ t :=
    ((((hasDerivAt_id' _).const_mul 2).sqrt (by positivity)).fun_pow 3).div_const (3 * π ^ 2)
  rw [hder.deriv]
  field_simp
  ring

/-- With Q = √(q² + kap²) and R = (Q − q)/(Q + q), the outer form exp(qz′) − R·exp(−qz′) and the inner form (1 − R)·exp(Qz′) of the potential have the same slope at the surface z′ = 0. -/
theorem potential_slope_continuous_at_surface (q kap : ℝ) (hq : 0 < q) (hkap : 0 < kap) :
    deriv (fun t ↦ exp (q * t) - (√(q ^ 2 + kap ^ 2) - q) / (√(q ^ 2 + kap ^ 2) + q) * exp ((-q) * t)) 0 = deriv (fun t ↦ (1 - (√(q ^ 2 + kap ^ 2) - q) / (√(q ^ 2 + kap ^ 2) + q)) * exp (√(q ^ 2 + kap ^ 2) * t)) 0 := by
  have hder1 : HasDerivAt (fun t ↦ exp (q * t) - (√(q ^ 2 + kap ^ 2) - q) / (√(q ^ 2 + kap ^ 2) + q) * exp ((-q) * t)) _ 0 :=
    ((hasDerivAt_id' _).const_mul q).exp.fun_sub (((hasDerivAt_id' _).const_mul (-q)).exp.const_mul ((√(q ^ 2 + kap ^ 2) - q) / (√(q ^ 2 + kap ^ 2) + q)))
  have hder2 : HasDerivAt (fun t ↦ (1 - (√(q ^ 2 + kap ^ 2) - q) / (√(q ^ 2 + kap ^ 2) + q)) * exp (√(q ^ 2 + kap ^ 2) * t)) _ 0 :=
    ((hasDerivAt_id' _).const_mul (√(q ^ 2 + kap ^ 2))).exp.const_mul (1 - (√(q ^ 2 + kap ^ 2) - q) / (√(q ^ 2 + kap ^ 2) + q))
  rw [hder1.deriv, hder2.deriv]
  field_simp
  ring

/-- The reflection coefficient Rs = (Qs − q)/(Qs + q) of the thick metal falls short of 1 by 2q/(Qs + q). -/
theorem one_sub_reflection_coefficient_eq (q kap Qs Rs : ℝ) (hq : 0 < q) (hkap : 0 < kap) (eQs : Qs = √(q ^ 2 + kap ^ 2))
    (eRs : Rs = (Qs - q) / (Qs + q)) :
    1 - Rs = 2 * q / (Qs + q) := by
  subst eRs eQs
  field_simp
  ring

/-- At the back face z′ = −y, the potential profile G·cosh(G(z′ + y)) + q·sinh(G(z′ + y)) in the film has logarithmic derivative q, which is that of exp(qz′) below the film. -/
theorem film_potential_log_derivative_at_back_face (q G y : ℝ) (hq : 0 < q) (hG : 0 < G) (hy : 0 < y)
    (hne : G * cosh (G * ((-y) + y)) + q * sinh (G * ((-y) + y)) ≠ 0) :
    deriv (fun t ↦ G * cosh (G * (t + y)) + q * sinh (G * (t + y))) (-y) / (G * cosh (G * ((-y) + y)) + q * sinh (G * ((-y) + y))) = q := by
  have hder : HasDerivAt (fun t ↦ G * cosh (G * (t + y)) + q * sinh (G * (t + y))) _ (-y) :=
    ((((hasDerivAt_id' _).add_const y).const_mul G).cosh.const_mul G).fun_add ((((hasDerivAt_id' _).add_const y).const_mul G).sinh.const_mul q)
  rw [hder.deriv]
  simp only [Real.sinh_eq, Real.cosh_eq, Real.tanh_eq_sinh_div_cosh]
  field_simp
  ring

/-- The thick metal's reflection coefficient Rg minus the film's, Rdg = Rg(1 − Eg)/(1 − Rg²·Eg), equals Rg·Eg·(1 − Rg²)/(1 − Rg²·Eg), provided the denominator is nonzero. -/
theorem thick_metal_sub_film_reflection_coefficient_eq (q G y Eg Rg Rdg : ℝ) (hq : 0 < q) (hG : 0 < G) (hy : 0 < y) (hne : 1 - Rg ^ 2 * Eg ≠ 0)
    (eEg : Eg = exp ((-2) * G * y)) (eRg : Rg = (G - q) / (G + q))
    (eRdg : Rdg = Rg * (1 - Eg) / (1 - Rg ^ 2 * Eg)) :
    Rg - Rdg = Rg * Eg * (1 - Rg ^ 2) / (1 - Rg ^ 2 * Eg) := by
  subst eRdg eRg eEg
  grind

/-- For positive decay constant G and thickness y, the expression for the film's reflection coefficient, evaluated at q = 0 with nonzero denominators, equals 1. -/
theorem film_reflection_coefficient_eq_one_at_zero_wave_number (G y : ℝ) (hG : 0 < G) (hy : 0 < y)
    (hne : 1 - ((G - 0) / (G + 0)) ^ 2 * exp ((-2) * G * y) ≠ 0) (hne1 : G + 0 ≠ 0) :
    (G - 0) / (G + 0) * (1 - exp ((-2) * G * y)) / (1 - ((G - 0) / (G + 0)) ^ 2 * exp ((-2) * G * y)) = 1 := by
  grind

end ThomasFermiScreeningOfAnElectron
